import Mathlib

/-!
# Pair and three-body virials of a one-atom simple cubic crystal

One atom occupies a periodic cubic cell of side L. With cutoff r_c and r_c/√2 < L < r_c, only its six nearest images interact with it. Within range, the pair energy is φ(r) = D(1 − r/r_c)³. Two neighbours at distances d₁, d₂ subtending an angle θ add the three-body energy λ g(d₁) g(d₂)(cos θ + 1/3)², with g(r) = (1 − r/r_c)². There are three straight and twelve right-angled triplets.

In the theorems, sr = L/r_c, and e is a strain stretching one cell axis to L(1 + e). Also g0 = g(L), and gp is the derivative of g0 with respect to sr, that is r_c g′(L). Pair quantities are in units of D, three-body quantities in units of λ. The diagonal virial component along the stretched axis is minus the derivative of the energy per cell with respect to e at e = 0.
-/

open Real

namespace PairAndThreeBodyVirialsOf

/-- For one stretched and two unstretched bonds per cell, minus the strain derivative of the pair energy at zero strain equals −sr times the derivative of (1 − sr)³ with respect to sr. This is −L φ′(L) in units of D. -/
theorem pair_virial_from_uniaxial_strain (sr : ℝ) (hsr : 0 < sr) :
    -deriv (fun e ↦ (1 - sr * (1 + e)) ^ 3 + 2 * (1 - sr) ^ 3) 0 = (-sr) * deriv (fun sr ↦ (1 - sr) ^ 3) sr := by
  have hder1 : HasDerivAt (fun e ↦ (1 - sr * (1 + e)) ^ 3 + 2 * (1 - sr) ^ 3) _ 0 :=
    (((((hasDerivAt_id' _).const_add 1).const_mul sr).const_sub 1).fun_pow 3).add_const (2 * (1 - sr) ^ 3)
  have hder2 : HasDerivAt (fun sr ↦ (1 - sr) ^ 3) _ sr :=
    ((hasDerivAt_id' _).const_sub 1).fun_pow 3
  rw [hder1.deriv, hder2.deriv]
  ring

/-- Minus the strain derivative of the three-body energy of the straight and right-angled triplets, at zero strain, equals −(16/9)·sr·g0·gp. This is −(16/9) λ L g(L) g′(L) in units of λ. -/
theorem three_body_virial_from_uniaxial_strain (sr g0 gp : ℝ) (hsr : 0 < sr) (eg0 : g0 = (1 - sr) ^ 2)
    (egp : gp = deriv (fun sr ↦ (1 - sr) ^ 2) sr) :
    -deriv (fun e ↦ 4 / 9 * (((1 - sr * (1 + e)) ^ 2) ^ 2 + 2 * ((1 - sr) ^ 2) ^ 2) + 4 / 9 * (2 * (1 - sr * (1 + e)) ^ 2 * (1 - sr) ^ 2 + ((1 - sr) ^ 2) ^ 2)) 0 = (-(16 / 9)) * sr * g0 * gp := by
  subst egp eg0
  have hder1 : HasDerivAt (fun e ↦ 4 / 9 * (((1 - sr * (1 + e)) ^ 2) ^ 2 + 2 * ((1 - sr) ^ 2) ^ 2) + 4 / 9 * (2 * (1 - sr * (1 + e)) ^ 2 * (1 - sr) ^ 2 + ((1 - sr) ^ 2) ^ 2)) _ 0 :=
    ((((((((hasDerivAt_id' _).const_add 1).const_mul sr).const_sub 1).fun_pow 2).fun_pow 2).add_const (2 * ((1 - sr) ^ 2) ^ 2)).const_mul (4 / 9)).fun_add (((((((((hasDerivAt_id' _).const_add 1).const_mul sr).const_sub 1).fun_pow 2).const_mul 2).mul_const ((1 - sr) ^ 2)).add_const (((1 - sr) ^ 2) ^ 2)).const_mul (4 / 9))
  have hder2 : HasDerivAt (fun sr ↦ (1 - sr) ^ 2) _ sr :=
    ((hasDerivAt_id' _).const_sub 1).fun_pow 2
  rw [hder1.deriv, hder2.deriv]
  ring

/-- At zero strain, the three-body energies of the straight and right-angled triplets add up to (8/3)·g0² in units of λ. -/
theorem three_body_energy_of_unstrained_cell (sr g0 : ℝ) (hsr : 0 < sr) (eg0 : g0 = (1 - sr) ^ 2) :
    4 / 9 * (((1 - sr * (1 + 0)) ^ 2) ^ 2 + 2 * ((1 - sr) ^ 2) ^ 2) + 4 / 9 * (2 * (1 - sr * (1 + 0)) ^ 2 * (1 - sr) ^ 2 + ((1 - sr) ^ 2) ^ 2) = 8 / 3 * g0 ^ 2 := by
  subst eg0
  ring

/-- With g0 = (1 − sr)², the three-body virial component −(16/9)·sr·g0·gp equals (32/9)·sr·(1 − sr)³. -/
theorem three_body_virial_closed_form (sr g0 gp : ℝ) (hsr : 0 < sr) (eg0 : g0 = (1 - sr) ^ 2)
    (egp : gp = deriv (fun sr ↦ (1 - sr) ^ 2) sr) :
    (-(16 / 9)) * sr * g0 * gp = 32 / 9 * sr * (1 - sr) ^ 3 := by
  subst egp eg0
  have hder : HasDerivAt (fun sr ↦ (1 - sr) ^ 2) _ sr :=
    ((hasDerivAt_id' _).const_sub 1).fun_pow 2
  rw [hder.deriv]
  ring

end PairAndThreeBodyVirialsOf
